import Mathlib

/-!
# Resonant tunnelling current from an injector into an upper laser level

In each period of a quantum cascade structure, electrons tunnel through a barrier from an injector state into the upper laser level. A two-level density matrix in the steady state describes the flow. Electrons leave the upper level at the rate 1/t and pass at once to the injector state of the next period. The coherence between the two states decays at the rate 1/T. Their coupling energy is ħW, so the splitting at resonance is 2ħW. The tunnelling rate g multiplies the difference of the two populations, injector minus upper level.

The current density, divided by the elementary charge and the sheet density of electrons per period, is g / (1 + 2gt). Written out, it is 2W²T / (1 + (δ/ħ)²T² + 4W²Tt), where the detuning δ is the injector energy minus the upper level energy.
-/

open Real

namespace ResonantTunnellingCurrentFromAnInjector

/-- The derivative of the scaled current g / (1 + 2gt) with respect to the tunnelling rate g, at fixed lifetime t, is 1 / (1 + 2gt)². -/
theorem deriv_current_wrt_tunnelling_rate (t g : ℝ) (ht : 0 < t) (hg : 0 < g) :
    deriv (fun g ↦ g / (1 + 2 * g * t)) g = 1 / (1 + 2 * g * t) ^ 2 := by
  have hder : HasDerivAt (fun g ↦ g / (1 + 2 * g * t)) _ g :=
    (hasDerivAt_id' _).fun_div ((((hasDerivAt_id' _).const_mul 2).mul_const t).const_add 1) (by positivity)
  rw [hder.deriv]
  ring

/-- When the detuning divided by ħ equals √(1 + 4W²Tt) / T, the scaled current is half its value at zero detuning. -/
theorem current_at_half_width_eq_half_resonant_current (W T t : ℝ) (hW : 0 < W) (hT : 0 < T) (ht : 0 < t)
    (hne : 1 + 0 ^ 2 * T ^ 2 + 4 * W ^ 2 * T * t ≠ 0) :
    2 * W ^ 2 * T / (1 + (√(1 + 4 * W ^ 2 * T * t) / T) ^ 2 * T ^ 2 + 4 * W ^ 2 * T * t) = 2 * W ^ 2 * T / (1 + 0 ^ 2 * T ^ 2 + 4 * W ^ 2 * T * t) / 2 := by
  field_simp
  rw [Real.sq_sqrt (by positivity)]
  ring

end ResonantTunnellingCurrentFromAnInjector
